import Mathlib

/-!
# Galvanic current of a copper stripe between palladium surfaces

A copper stripe, −2b < x < 0, lies between semi-infinite palladium surfaces at the same potential, under a uniform film. The state is steady, the film potential depends on x alone, and interfacial current density is linear in the overpotential η.

Here b is the half-width, g the film's conductivity times thickness, ra copper's area polarisation resistance, and cur the film current per width at the junction x = 0. With decay length L = √(g·ra) and Zₐ = √(ra/g), on copper η = cur·Zₐ·cosh((x+b)/L)/sinh(b/L), and the film current per width is g·dη/dx.

Further, qq = exp(−2b/L) and ww = Zₐ/(Zₐ+Z_c), where Z_c is palladium's counterpart of Zₐ. Continuity of the film potential at the junction gives the current per edge, relative to that for two long metals, as 1/(ww·(1+qq)/(1−qq) + 1 − ww). The theorems take this ratio and η as given.
-/

open Real

namespace GalvanicCurrentOfACopperStripe

/-- For the hyperbolic-cosine overpotential on the copper, adding the film current per width g·dη/dx at the stripe centre x = −b to cur leaves cur unchanged. That is, the film current vanishes at the centre. -/
theorem film_current_vanishes_at_stripe_centre (g ra b cur : ℝ) (hg : 0 < g) (hra : 0 < ra) (hb : 0 < b) (hcur : 0 < cur) :
    cur + g * deriv (fun x ↦ cur * √(ra / g) * cosh ((x + b) / √(g * ra)) / sinh (b / √(g * ra))) (-b) = cur := by
  have hder : HasDerivAt (fun x ↦ cur * √(ra / g) * cosh ((x + b) / √(g * ra)) / sinh (b / √(g * ra))) _ (-b) :=
    ((((hasDerivAt_id' _).add_const b).div_const (√(g * ra))).cosh.const_mul (cur * √(ra / g))).div_const (sinh (b / √(g * ra)))
  rw [hder.deriv]
  norm_num

/-- The ratio of the finite-stripe current to the long-metal current has derivative −2·ww with respect to qq at qq = 0, the limit of a wide stripe. -/
theorem current_ratio_first_order_coefficient (ww : ℝ) (hww : 0 < ww) (hne : ww * (1 + 0) / (1 - 0) + 1 - ww ≠ 0) :
    deriv (fun qq ↦ 1 / (ww * (1 + qq) / (1 - qq) + 1 - ww)) 0 = (-2) * ww := by
  have hder : HasDerivAt (fun qq ↦ 1 / (ww * (1 + qq) / (1 - qq) + 1 - ww)) _ 0 :=
    (hasDerivAt_const _ 1).fun_div ((((((hasDerivAt_id' _).const_add 1).const_mul ww).fun_div ((hasDerivAt_id' _).const_sub 1) (by positivity)).add_const 1).sub_const ww) (by positivity)
  rw [hder.deriv]
  ring

end GalvanicCurrentOfACopperStripe
